import Mathlib

/-!
# Onset of nucleate boiling in forced flow: identities for the tangency criterion

A pure liquid at uniform pressure flows along a heated wall. Heat crosses a liquid film by steady conduction, so the temperature falls linearly with height. Vapour embryos, which leave this profile undisturbed, sit on cavity mouths of radius r; b is the height of a spherical-cap embryo. To first order, equilibrium requires the superheat aa divided by the radius of curvature, where aa = 2σT_sat/(ρ_v h_fg), with surface tension σ, absolute saturation temperature T_sat, vapour density ρ_v and latent heat per mass h_fg. The wall superheat is th = T_w − T_sat, and gg = q/k_l, wall heat flux over liquid conductivity, is the temperature drop per unit height. A hemispherical embryo within the film counts as active if the superheat at its top meets its requirement: th − gg·r ≥ aa/r, equivalently gg·r² − th·r + aa ≤ 0. All variables are taken positive.
-/

open Real

namespace OnsetOfNucleateBoilingInForced

/-- The equilibrium superheat aa/r of a hemispherical embryo minus the equilibrium superheat 2·aa·b/(r² + b²) of a spherical cap of height b on the same cavity mouth equals aa·(r − b)²/(r·(r² + b²)). -/
theorem hemisphere_superheat_sub_cap_superheat (r b aa : ℝ) (hr : 0 < r) (hb : 0 < b) (haa : 0 < aa) :
    aa / r - 2 * aa * b / (r ^ 2 + b ^ 2) = aa * (r - b) ^ 2 / (r * (r ^ 2 + b ^ 2)) := by
  field_simp
  ring

/-- The quadratic gg·r² − th·r + aa in the activation condition for a cavity of mouth radius r equals gg·(r − th/(2·gg))² minus (th² − 4·gg·aa)/(4·gg). -/
theorem activation_quadratic_completed_square (r gg aa th : ℝ) (hr : 0 < r) (hgg : 0 < gg) (haa : 0 < aa) (hth : 0 < th) :
    gg * r ^ 2 - th * r + aa = gg * (r - th / (2 * gg)) ^ 2 - (th ^ 2 - 4 * gg * aa) / (4 * gg) := by
  field_simp
  ring

end OnsetOfNucleateBoilingInForced
